import Mathlib

/-!
# Mass balance and void fraction for a compound layer AₘBₙ between two metals

Two flat, dense metal layers A and B react over a fixed contact area to form the compound AₘBₙ, for example Cu₃Sn from copper and tin. All consumed atoms enter the compound, and the molar volumes are constant. One formula unit contains m atoms of A and n atoms of B. VA and VB are the volumes of the pure metals per mole of atoms, VC is the volume of the compound per mole of formula units, and MA and MB are the molar masses of A and B.

If the compound takes up less volume than the consumed metals, a thickness is missing. f is this missing thickness divided by the total consumed thickness of A and B. The outer faces approach each other by the fraction s of the missing thickness, and the rest remains as voids in the reaction band.
-/

open Real

namespace MassBalanceAndVoidFractionFor

/-- Per unit thickness of solid compound and unit area, the consumed layers of A and B together have the mass of the compound formed. Each metal contributes its density times its consumed thickness, and the sum is the density of the compound. -/
theorem consumed_metal_mass_eq_compound_mass (m n VA VB VC MA MB : ℝ) (hm : 0 < m) (hn : 0 < n) (hVA : 0 < VA) (hVB : 0 < VB)
    (hVC : 0 < VC) (hMA : 0 < MA) (hMB : 0 < MB) :
    MA / VA * (m * VA / VC) + MB / VB * (n * VB / VC) = (m * MA + n * MB) / VC := by
  field_simp

/-- The void fraction of the reaction band, (1 − s)f/(1 − sf), has the derivative −f(1 − f)/(1 − sf)² with respect to s at constant f. Here s and f are positive and sf is not 1. -/
theorem deriv_band_void_fraction_wrt_face_approach (s f : ℝ) (hs : 0 < s) (hf : 0 < f) (hne : 1 - s * f ≠ 0) (hne1 : (1 - s * f) ^ 2 ≠ 0) :
    deriv (fun s ↦ (1 - s) * f / (1 - s * f)) s = (-f) * (1 - f) / (1 - s * f) ^ 2 := by
  have hder : HasDerivAt (fun s ↦ (1 - s) * f / (1 - s * f)) _ s :=
    (((hasDerivAt_id' _).const_sub 1).mul_const f).fun_div (((hasDerivAt_id' _).mul_const f).const_sub 1) hne
  rw [hder.deriv]
  ring

end MassBalanceAndVoidFractionFor
